import Mathlib

/-!
# Algebra for the greatest birefringence of a cubic crystal

A plane wave travels in a transparent, non-magnetic cubic crystal of point group m3̄m, free of stress and external fields. Spatial dispersion of lowest order, treated to first order, makes its birefringence proportional to √(s² − 3xyz). Here x, y and z are the squares of the direction cosines of the wave normal with respect to the cube axes, so x + y + z = 1, and s = xy + yz + zx. Along [110] the radicand s² − 3xyz is 1/16. Schur's inequality gives 3xyz ≥ (4s − 1)/3, so 1/16 exceeds the radicand by at least 1/16 − s² + (4s − 1)/3. The theorems are two algebraic identities used in comparing the birefringence in other directions with that along [110].
-/

open Real

namespace AlgebraForTheGreatestBirefringenceOf

/-- Schur's expression in the squared direction cosines x, y, z is written in terms of their sum, the sum of their pairwise products and their product. The identity holds for any positive x, y, z, without setting their sum to 1. -/
theorem schur_expression_eq_symmetric_form (x y z : ℝ) (hx : 0 < x) (hy : 0 < y) (hz : 0 < z) :
    x * (x - y) * (x - z) + y * (y - z) * (y - x) + z * (z - x) * (z - y) = (x + y + z) ^ 3 - 4 * (x + y + z) * (x * y + y * z + z * x) + 9 * x * y * z := by
  ring

/-- The lower bound 1/16 − s² + (4s − 1)/3 on the gap between the [110] radicand and that of another direction equals the product of s − 1/4 and 13/12 − s. -/
theorem radicand_gap_bound_factorization (s : ℝ) (hs : 0 < s) :
    1 / 16 - s ^ 2 + (4 * s - 1) / 3 = (s - 1 / 4) * (13 / 12 - s) := by
  ring

end AlgebraForTheGreatestBirefringenceOf
